import Mathlib

/-!
# Ionisation equilibrium and excitons: ionised fraction, pair kinetic energy and Debye–Hückel shift

A neutral, classical ideal mixture of bound pairs (atoms or excitons) and their free charges obeys the Saha law x²/(1 − x) = K/n. Here x, written xs, is the ionised fraction, n the total density of bound and dissociated pairs, K the equilibrium constant, and rr = n/K.

An exciton consists of an electron and a hole in isotropic parabolic bands. Their effective masses are ml and mb, and their momentum components along one axis are pa and pb, respectively.

For weak Coulomb coupling among the free carriers, the Debye–Hückel limiting law is taken as given: it adds −κ³/(12π) to the free energy per volume in units of kT. The inverse screening length is κ = √(4π·ll·(da + db)), where da and db are the free electron and hole densities and ll is the Bjerrum length e²/(4πεᵣε₀kT), with εᵣ the relative permittivity.
-/

open Real

namespace IonisationEquilibriumAndExcitonsIonisedFraction

/-- For a positive ratio n/K, the ionised fraction x = 2/(1 + √(1 + 4n/K)), with x ≠ 1, satisfies x²/(1 − x) = K/n. -/
theorem ionised_fraction_solves_saha_quadratic (rr xs : ℝ) (hrr : 0 < rr) (hne : 1 - xs ≠ 0) (exs : xs = 2 / (1 + √(1 + 4 * rr))) :
    xs ^ 2 / (1 - xs) = 1 / rr := by
  subst exs
  grind

/-- Along one axis, the kinetic energy of an electron and a hole is the sum of a centre-of-mass term, with momentum pa + pb and mass ml + mb, and a relative term, with momentum (mb·pa − ml·pb)/(ml + mb) and reduced mass ml·mb/(ml + mb). -/
theorem pair_kinetic_energy_splits_into_centre_of_mass_and_relative (mb ml pa pb : ℝ) (hmb : 0 < mb) (hml : 0 < ml) :
    pa ^ 2 / (2 * ml) + pb ^ 2 / (2 * mb) = (pa + pb) ^ 2 / (2 * (ml + mb)) + ((mb * pa - ml * pb) / (ml + mb)) ^ 2 / (2 * ml * mb / (ml + mb)) := by
  field_simp
  ring

/-- For positive densities and Bjerrum length, the derivative of the Debye–Hückel term −κ³/(12π) with respect to the electron density da, at fixed db and ll, is −κ·ll/2. This derivative is the shift of the electron chemical potential in units of kT. -/
theorem debye_huckel_shift_of_electron_chemical_potential (da db ll : ℝ) (hda : 0 < da) (hdb : 0 < db) (hll : 0 < ll) :
    deriv (fun da ↦ (-(√(4 * π * ll * (da + db))) ^ 3) / (12 * π)) da = (-√(4 * π * ll * (da + db))) * ll / 2 := by
  have hder : HasDerivAt (fun da ↦ (-(√(4 * π * ll * (da + db))) ^ 3) / (12 * π)) _ da :=
    (((((hasDerivAt_id' _).add_const db).const_mul (4 * π * ll)).sqrt (by positivity)).fun_pow 3).fun_neg.div_const (12 * π)
  rw [hder.deriv]
  field_simp
  ring

end IonisationEquilibriumAndExcitonsIonisedFraction
